import Mathlib

/-!
# Energy derivatives of a two-electron, two-orbital bond

Two electrons occupy two orthonormal orbitals a and b, localised on the equivalent halves of a bond, as in a model Si–Si bond at an oxygen vacancy. The Hamiltonian is H = −ts·T + Us·D + Vs·n_a·n_b, where T is the hopping operator, D counts doubly occupied localised orbitals, and n_a, n_b are occupation numbers. Here ts is the hopping energy, Us the repulsion within one orbital and Vs the repulsion between the two, all positive.

The lowest energy among states even under interchange of a and b is taken as given: E = (Us + Vs)/2 − Omsym/2. Omsym = √((Us − Vs)² + 16·ts²) is the gap between the two even levels. By the Hellmann–Feynman theorem, ∂E/∂Us is the ionic weight ⟨D⟩ and −∂E/∂ts is ⟨T⟩. The theorems evaluate these two derivatives.
-/

open Real

namespace EnergyDerivativesOfATwoElectron

/-- At fixed ts and Vs, the derivative of the energy E with respect to the repulsion Us within one orbital is (1 − (Us − Vs)/Omsym)/2. -/
theorem energy_deriv_onsite_repulsion (ts Us Vs Omsym : ℝ) (hts : 0 < ts) (hUs : 0 < Us) (hVs : 0 < Vs) (hne : Omsym ≠ 0)
    (eOmsym : Omsym = √((Us - Vs) ^ 2 + 16 * ts ^ 2)) :
    deriv (fun Us ↦ (Us + Vs) / 2 - √((Us - Vs) ^ 2 + 16 * ts ^ 2) / 2) Us = (1 - (Us - Vs) / Omsym) / 2 := by
  subst eOmsym
  have hder : HasDerivAt (fun Us ↦ (Us + Vs) / 2 - √((Us - Vs) ^ 2 + 16 * ts ^ 2) / 2) _ Us :=
    (((hasDerivAt_id' _).add_const Vs).div_const 2).fun_sub ((((((hasDerivAt_id' _).sub_const Vs).fun_pow 2).add_const (16 * ts ^ 2)).sqrt (by positivity)).div_const 2)
  rw [hder.deriv]
  ring

/-- At fixed Us and Vs, minus the derivative of the energy E with respect to the hopping energy ts is 8·ts/Omsym. -/
theorem neg_energy_deriv_hopping (ts Us Vs Omsym : ℝ) (hts : 0 < ts) (hUs : 0 < Us) (hVs : 0 < Vs) (hne : Omsym ≠ 0)
    (eOmsym : Omsym = √((Us - Vs) ^ 2 + 16 * ts ^ 2)) :
    -deriv (fun ts ↦ (Us + Vs) / 2 - √((Us - Vs) ^ 2 + 16 * ts ^ 2) / 2) ts = 8 * ts / Omsym := by
  subst eOmsym
  have hder : HasDerivAt (fun ts ↦ (Us + Vs) / 2 - √((Us - Vs) ^ 2 + 16 * ts ^ 2) / 2) _ ts :=
    ((((((hasDerivAt_id' _).fun_pow 2).const_mul 16).const_add ((Us - Vs) ^ 2)).sqrt (by positivity)).div_const 2).const_sub ((Us + Vs) / 2)
  rw [hder.deriv]
  ring

end EnergyDerivativesOfATwoElectron
